import Mathlib

/-!
# Abrupt p–n junction: first integral of Poisson's equation and doping response of the peak field

An abrupt one-dimensional p–n junction is in equilibrium, with fully ionised dopants, Boltzmann statistics, uniform permittivity ε and elementary charge q. In both theorems t is the thermal voltage and b the donor density.

In the first, a is the intrinsic density, y the potential and vg the bulk n-side potential. The electron and hole densities are n = a·exp(y/t) and p = a·exp(−y/t); Poisson's equation on the n side reads εy″ = q(n − p − b).

In the second, a is the acceptor density and vg the band gap divided by q. Units are chosen so that t³ is the product of the two bands' effective densities of states. For strongly extrinsic sides, Us = vg − t·(ln(t³/(ab)) + 2) is the built-in voltage minus 2t. With P = ab/(a + b)·Us, the squared peak field is approximately 2qP/ε if the junction plane is depleted.
-/

open Real

namespace AbruptPNJunctionFirstIntegral

/-- The n-side first-integral expression b·(vg − y) + t·(n + p), with n + p = 2a·cosh(y/t), has derivative n − p − b with respect to the potential y. This is minus the charge density divided by q. -/
theorem first_integral_potential_derivative_eq_neg_charge_density (a b t vg y : ℝ) (ha : 0 < a) (hb : 0 < b) (ht : 0 < t) (hvg : 0 < vg) :
    deriv (fun y ↦ b * (vg - y) + 2 * t * a * cosh (y / t)) y = a * exp (y / t) - a * exp ((-y) / t) - b := by
  have hder : HasDerivAt (fun y ↦ b * (vg - y) + 2 * t * a * cosh (y / t)) _ y :=
    (((hasDerivAt_id' _).const_sub vg).const_mul b).fun_add (((hasDerivAt_id' _).div_const t).cosh.const_mul (2 * t * a))
  rw [hder.deriv]
  simp only [Real.sinh_eq, Real.cosh_eq, Real.tanh_eq_sinh_div_cosh]
  field_simp
  ring

/-- At fixed donor density, thermal voltage and gap, and for nonzero P and Us, the logarithmic derivative of P with respect to the acceptor density a is (a/P)·∂P/∂a = b/(a + b) + t/Us. -/
theorem log_derivative_of_squared_field_factor_in_acceptor_density (a b t vg Us P : ℝ) (ha : 0 < a) (hb : 0 < b) (ht : 0 < t) (hvg : 0 < vg) (hne : P ≠ 0)
    (hne1 : Us ≠ 0) (eUs : Us = vg - t * (log (t ^ 3 / (a * b)) + 2))
    (eP : P = a * b / (a + b) * Us) :
    a * deriv (fun a ↦ a * b / (a + b) * (vg - t * (log (t ^ 3 / (a * b)) + 2))) a / P = b / (a + b) + t / Us := by
  subst eP eUs
  have hder : HasDerivAt (fun a ↦ a * b / (a + b) * (vg - t * (log (t ^ 3 / (a * b)) + 2))) _ a :=
    (((hasDerivAt_id' _).mul_const b).fun_div ((hasDerivAt_id' _).add_const b) (by positivity)).fun_mul ((((((hasDerivAt_const _ (t ^ 3)).fun_div ((hasDerivAt_id' _).mul_const b) (by positivity)).log (by positivity)).add_const 2).const_mul t).const_sub vg)
  rw [hder.deriv]
  field_simp
  ring

end AbruptPNJunctionFirstIntegral
